import Mathlib

/-!
# Secular polynomial of a rotating ³Π state with spin-orbit coupling

A ³Π state of a diatomic molecule, such as a model of CO a ³Π, has fine-structure energy AΛΣ and rotates rigidly with rotational constant B. Λ and Σ are the axial projections of orbital angular momentum and spin. Spin-spin and spin-rotation terms and mixing with other electronic states are neglected. For total angular momentum J ≥ 2, rotation couples the components Ω = Λ + Σ = 0, 1, 2. With X = J(J + 1) and y = A/B, the level energies are E = B(X + 1 + z), where the dimensionless energy z is a root of the secular polynomial

(z + 2)(z² + 2z − 4X) + 4y(z + 1) − y²z.

The shifted energy variable is u = z + 4/3. In the cubic in u, the linear coefficient is −pp and the constant term is qq.
-/

open Real

namespace SecularPolynomialOfARotatingState

/-- Without spin-orbit coupling (y = 0), the secular polynomial equals (z − 2J)(z + 2)(z + 2J + 2), for positive z and J. -/
theorem secular_polynomial_factors_without_spin_orbit (z J : ℝ) (hz : 0 < z) (hJ : 0 < J) :
    (z + 2) * (z ^ 2 + 2 * z - 4 * (J * (J + 1))) + 4 * 0 * (z + 1) - 0 ^ 2 * z = (z - 2 * J) * (z + 2) * (z + 2 * J + 2) := by
  ring

/-- For positive u, y and J, substituting z = u − 4/3 turns the secular polynomial into u³ − pp·u + qq, with pp = (y − 2)² + (2J + 1)² − 11/3 and qq = (4/3)[y(y − 1) − 2X − 4/9]. -/
theorem shifted_secular_polynomial_is_depressed_cubic (u y J pp X qq : ℝ) (hu : 0 < u) (hy : 0 < y) (hJ : 0 < J)
    (epp : pp = (y - 2) ^ 2 + (2 * J + 1) ^ 2 - 11 / 3) (eX : X = J * (J + 1))
    (eqq : qq = 4 * (y * (y - 1) - 2 * X - 4 / 9) / 3) :
    (u - 4 / 3 + 2) * ((u - 4 / 3) ^ 2 + 2 * (u - 4 / 3) - 4 * (J * (J + 1))) + 4 * y * (u - 4 / 3 + 1) - y ^ 2 * (u - 4 / 3) = u ^ 3 - pp * u + qq := by
  subst eqq eX epp
  ring

end SecularPolynomialOfARotatingState
